import Mathlib

/-!
# Detection efficiency in a Bell test with photon pairs

Two parties measure photon pairs, each choosing polariser setting 0 or 1; a click counts +1, no click −1. Detectors have efficiency η and background probability b. The Clauser–Horne–Eberhard quantity J=p₀₀+p₀₁+p₁₀−p₁₁−p₀ᴬ−p₀ᴮ combines coincidence and single-click probabilities; local models obey J≤0. The first party's click probabilities at settings 0 and 1 are a0x and a1x, the second party's b0x and b1x.

For pure states and b=0, J=η⟨H⟩. On exchange-symmetric states, the operator H has eigenvalues lam satisfying
lam³+(3−2η+η·tt)·lam²+[2(1−η)(1+η·tt)+η²·tt²]·lam−η·tt²·(3η−2−η²·tt) = 0,
where tt=sin²φ and φ is the angle between each party's two settings.

For a maximally entangled state mixed with white noise, of visibility VV, at the best settings and with b<1/2, the threshold efficiency (J=0) follows from the positive root ηₑ of
C·ηₑ²−ηₑ = 2b(1−b)/(1−2b)²,
with C=(1+√2·VV)/2 and η=ηₑ(1−2b)/(1−b).
-/

open Real

namespace DetectionEfficiencyInABellTest

/-- When each coincidence probability is the product of the two single-click probabilities, the CHSH combination S of the mean outcomes (twice the click probability minus one) equals 2 + 4J. -/
theorem chsh_eq_two_add_four_eberhard_for_independent_clicks (a0x a1x b0x b1x : ℝ) (ha0x : 0 < a0x) (ha1x : 0 < a1x) (hb0x : 0 < b0x) (hb1x : 0 < b1x) :
    (2 * a0x - 1) * (2 * b0x - 1 + (2 * b1x - 1)) + (2 * a1x - 1) * (2 * b0x - 1 - (2 * b1x - 1)) = 2 + 4 * (a0x * b0x + a0x * b1x + a1x * b0x - a1x * b1x - a0x - b0x) := by
  ring

/-- At efficiency η = 1, the cubic for the eigenvalues of H factorises as (lam + tt)(lam² + lam − tt(1 − tt)). -/
theorem eigenvalue_cubic_factorises_at_unit_efficiency (tt lam : ℝ) (htt : 0 < tt) (hlam : 0 < lam) :
    lam ^ 3 + (3 - 2 * 1 + 1 * tt) * lam ^ 2 + (2 * (1 - 1) * (1 + 1 * tt) + 1 ^ 2 * tt ^ 2) * lam - 1 * tt ^ 2 * (3 * 1 - 2 - 1 ^ 2 * tt) = (lam + tt) * (lam ^ 2 + lam - tt * (1 - tt)) := by
  ring

/-- At background probability b = 0, the expression for the threshold efficiency of the maximally entangled state reduces to the Garg–Mermin value 2/(1 + √2·VV). -/
theorem maximally_entangled_threshold_at_zero_background (VV : ℝ) (hVV : 0 < VV) (hne : (1 - 2 * 0) ^ 2 ≠ 0) :
    (1 + √(1 + 4 * ((1 + √2 * VV) / 2) * (2 * 0 * (1 - 0) / (1 - 2 * 0) ^ 2))) / (2 * ((1 + √2 * VV) / 2)) * (1 - 2 * 0) / (1 - 0) = 2 / (1 + √2 * VV) := by
  simp
  ring

end DetectionEfficiencyInABellTest
